import Mathlib

/-!
# Total Mayer bond order of one electron pair on three atoms

Two electrons occupy one real, normalised orbital built from basis functions on three atoms. The Mulliken populations N_A of the atoms add up to 2, and for a single doubly occupied orbital the Mayer bond order between atoms A and B is the product N_A·N_B. These facts are taken as premises; the theorems are algebraic identities for the total bond order, the sum over the three pairs of atoms.

In the first theorem, na and nb are the populations of two of the atoms, and the third has population 2 − na − nb. The second concerns the symmetric linear H₃⁺ chain 1–2–3 with a totally symmetric orbital. There x is the population of each end atom and 2 − 2x that of the central atom, so the bond orders are B₁₂ = B₂₃ = 2x(1 − x) and B₁₃ = x².
-/

open Real

namespace TotalMayerBondOrderOfOne

/-- For one electron pair on three atoms, the total bond order, written as the sum of the pairwise products of the populations, equals 2 − 2/3 minus half the sum of the squared deviations of the three populations from 2/3. -/
theorem three_atom_total_bond_order_from_population_deviations (na nb : ℝ) :
    na * nb + (na + nb) * (2 - na - nb) = 2 - 2 / 3 - ((na - 2 / 3) ^ 2 + (nb - 2 / 3) ^ 2 + (2 - na - nb - 2 / 3) ^ 2) / 2 := by
  ring

/-- In the symmetric linear chain with end-atom population x, the two neighbour bond orders, together 4x(1 − x), and the end-to-end bond order x² add up to 4/3 − 3(x − 2/3)². -/
theorem linear_chain_total_bond_order_from_end_population (x : ℝ) :
    4 * x * (1 - x) + x ^ 2 = 4 / 3 - 3 * (x - 2 / 3) ^ 2 := by
  ring

end TotalMayerBondOrderOfOne
